import Mathlib

/-!
# Quantum metric of a two-band Chern insulator model on a square lattice

A magnetically doped (Bi,Sb)₂Te₃ film is modelled by one filled and one empty band on a square mesh of spacing a. The Bloch Hamiltonian is h = d·τ, with Pauli matrices τ and d = t (sin x, sin y, mu − 2 + cos x + cos y). Here x = k_x a and y = k_y a are the dimensionless wavevector components, t is the hopping energy, and mu > 0 is the mass energy divided by t. Dsq is |d|²/t², the square of the band energy in units of t. gxx and gyy are the diagonal elements of the filled band's quantum metric, taken with respect to x and y, and trg is its trace. By = 2(2 − mu − cos y) and Ay = mu² + 2(1 − mu)(1 − cos y) + By are abbreviations that do not depend on x.
-/

open Real

namespace QuantumMetricOfATwoBand

/-- Where Dsq is nonzero, the expressions for the diagonal elements gxx and gyy of the quantum metric add up to the stated formula for its trace trg. -/
theorem quantum_metric_trace_eq_sum_of_diagonal_elements (x y mu Dsq gxx gyy trg : ℝ) (hmu : 0 < mu) (hne : 4 * Dsq ≠ 0) (hne1 : 4 * Dsq ^ 2 ≠ 0)
    (hne2 : 2 * Dsq ≠ 0)
    (eDsq : Dsq = mu ^ 2 + 2 * (1 - mu) * (2 - cos x - cos y) + 2 * (1 - cos x) * (1 - cos y))
    (egxx : gxx = 1 / (4 * Dsq) - (sin x) ^ 2 * (2 - mu - cos y) ^ 2 / (4 * Dsq ^ 2))
    (egyy : gyy = 1 / (4 * Dsq) - (sin y) ^ 2 * (2 - mu - cos x) ^ 2 / (4 * Dsq ^ 2))
    (etrg : trg = 1 / (2 * Dsq) - ((sin x) ^ 2 * (2 - mu - cos y) ^ 2 + (sin y) ^ 2 * (2 - mu - cos x) ^ 2) / (4 * Dsq ^ 2)) :
    gxx + gyy = trg := by
  subst etrg egyy egxx eDsq
  field_simp
  ring

/-- The squared band energy Dsq, in units of t², equals Ay − By cos x. At fixed y it is thus a linear function of cos x. -/
theorem squared_band_energy_linear_in_cos_x (x y mu By Ay Dsq : ℝ) (hmu : 0 < mu) (eBy : By = 2 * (2 - mu - cos y))
    (eAy : Ay = mu ^ 2 + 2 * (1 - mu) * (1 - cos y) + By)
    (eDsq : Dsq = mu ^ 2 + 2 * (1 - mu) * (2 - cos x - cos y) + 2 * (1 - cos x) * (1 - cos y)) :
    Ay - By * cos x = Dsq := by
  subst eDsq eAy eBy
  ring

/-- Where Dsq is nonzero, the metric element gxx is one sixteenth of the sum of 1, (4 − Ay)/Dsq, and By times the derivative of sin x/Dsq with respect to x at fixed y. -/
theorem quantum_metric_xx_eq_with_x_derivative_term (x y mu By Ay Dsq gxx : ℝ) (hmu : 0 < mu) (hne : 4 * Dsq ≠ 0) (hne1 : 4 * Dsq ^ 2 ≠ 0)
    (hne2 : Dsq ≠ 0)
    (hne3 : mu ^ 2 + 2 * (1 - mu) * (2 - cos x - cos y) + 2 * (1 - cos x) * (1 - cos y) ≠ 0)
    (eBy : By = 2 * (2 - mu - cos y)) (eAy : Ay = mu ^ 2 + 2 * (1 - mu) * (1 - cos y) + By)
    (eDsq : Dsq = mu ^ 2 + 2 * (1 - mu) * (2 - cos x - cos y) + 2 * (1 - cos x) * (1 - cos y))
    (egxx : gxx = 1 / (4 * Dsq) - (sin x) ^ 2 * (2 - mu - cos y) ^ 2 / (4 * Dsq ^ 2)) :
    gxx = (1 + (4 - Ay) / Dsq + By * deriv (fun x ↦ sin x / (mu ^ 2 + 2 * (1 - mu) * (2 - cos x - cos y) + 2 * (1 - cos x) * (1 - cos y))) x) / 16 := by
  subst egxx eDsq eAy eBy
  have hder : HasDerivAt (fun x ↦ sin x / (mu ^ 2 + 2 * (1 - mu) * (2 - cos x - cos y) + 2 * (1 - cos x) * (1 - cos y))) _ x :=
    (hasDerivAt_id' _).sin.fun_div ((((((hasDerivAt_id' _).cos.const_sub 2).sub_const (cos y)).const_mul (2 * (1 - mu))).const_add (mu ^ 2)).fun_add ((((hasDerivAt_id' _).cos.const_sub 1).const_mul 2).mul_const (1 - cos y))) hne3
  rw [hder.deriv]
  field_simp
  ring

end QuantumMetricOfATwoBand
